import Mathlib

/-!
# Noise in the Zernike estimate of wafer variance: bowl scatter and a Gaussian exponent

A wafer map on the unit disk is fitted by least squares with orthonormal Zernike terms. Its variance is estimated by summing the squared non-constant coefficients. With independent, zero-mean normal errors of equal variance, the fit splits into independent modes. A fitted mode amplitude is cm + tau·g, where cm is the true amplitude, tau its noise standard deviation and g a standard normal variable. The Laplace transform of the estimate's distribution has argument t, and Dg = 1 + 2t·tau².

An example layout has thirteen sites: one central, four at radius xa, eight at radius xb. The bowl term √3(2ρ² − 1), with ρ the radius, takes the values −√3, pa and pb there, and sb is its sum over all sites. Ld = (48/13)(9xa⁴ − 16xa²xb² + 10xb⁴) is the closed form of its scatter, the sum of squared deviations from its site average.
-/

open Real

namespace NoiseInTheZernikeEstimateOf

/-- For positive t and tau, the negated exponent g²/2 + t(cm + tau·g)² in one mode's Laplace integral equals (Dg/2)(g + 2t·cm·tau/Dg)² + t·cm²/Dg, a square in the shifted noise variable plus a term free of g. -/
theorem mode_exponent_complete_square (t tau g cm Dg : ℝ) (ht : 0 < t) (htau : 0 < tau) (eDg : Dg = 1 + 2 * t * tau ^ 2) :
    g ^ 2 / 2 + t * (cm + tau * g) ^ 2 = Dg / 2 * (g + 2 * t * cm * tau / Dg) ^ 2 + t * cm ^ 2 / Dg := by
  subst eDg
  field_simp
  ring

/-- Over the centre, the four sites at radius xa and the eight sites at radius xb, the squared deviations of the bowl term from its site average sb/13 sum to (48/13)(9xa⁴ − 16xa²xb² + 10xb⁴). -/
theorem bowl_scatter_on_thirteen_sites (xa xb Ld pa pb sb : ℝ) (hxa : 0 < xa) (hxb : 0 < xb)
    (eLd : Ld = 48 / 13 * (9 * xa ^ 4 - 16 * xa ^ 2 * xb ^ 2 + 10 * xb ^ 4))
    (epa : pa = √3 * (2 * xa ^ 2 - 1)) (epb : pb = √3 * (2 * xb ^ 2 - 1))
    (esb : sb = (-√3) + 4 * pa + 8 * pb) :
    ((-√3) - sb / 13) ^ 2 + 4 * (pa - sb / 13) ^ 2 + 8 * (pb - sb / 13) ^ 2 = Ld := by
  subst esb epb epa eLd
  field_simp
  rw [Real.sq_sqrt (by positivity)]
  ring

end NoiseInTheZernikeEstimateOf
